import Mathlib

/-!
# Thermochemical cycle for the desorption of a modified surface atom

A surface atom M carrying n atoms X leaves a solid as the gas molecule MXₙ. State energies are uS (solid without M and its X), uSM (solid with bare M), uSP (solid with M and its n X), and uM, uX, uP (gaseous M, X, MXₙ). The mean cost of taking one X off the surface as a free atom is ex, the atomisation energy of MXₙ is dg, and the dissociation energy of X₂ is d2.

In an additive bond model, bare M has z bonds of energy ep to the solid. Attaching the X atoms breaks q of them. Each M–X bond has energy bs at the surface and bg in the gas.

For rates, e0 is the removal energy of bare M, w its decrease by modification, and bt = 1/(k_B T). Rate constants are exp(−removal energy · bt) times a common prefactor.
-/

open Real

namespace ThermochemicalCycleForTheDesorptionOf

/-- The desorption energy of MXₙ equals the cost of removing bare M, plus the cost of taking the n atoms X off the surface, minus the atomisation energy of MXₙ. -/
theorem desorption_energy_eq_cycle_sum (n uS uSM uSP uM uX uP : ℝ) (hn : 0 < n) :
    uS + uP - uSP = uS + uM - uSM + (uSM + n * uX - uSP) - (uM + n * uX - uP) := by
  ring

/-- The atomisation energy of MXₙ minus the surface binding energy of its n atoms X is the same whether both are counted relative to X₂ molecules or to free X atoms. -/
theorem weakening_same_for_atom_and_molecule_reference (n d2 dg ex : ℝ) (hn : 0 < n) (hd2 : 0 < d2) (hdg : 0 < dg) (hex : 0 < ex) :
    dg - n * d2 / 2 - n * (ex - d2 / 2) = dg - n * ex := by
  ring

/-- In the bond model, the removal energy of bare M plus the net binding energy of the n atoms X minus the atomisation energy of MXₙ equals the energy of the remaining bonds to the solid plus n times the surface-minus-gas difference in M–X bond energy. -/
theorem bond_model_cycle_sum_eq_desorption_energy (n z q ep bs bg : ℝ) (hn : 0 < n) (hz : 0 < z) (hq : 0 < q) (hep : 0 < ep) (hbs : 0 < bs)
    (hbg : 0 < bg) :
    z * ep + (n * bs - q * ep) - n * bg = (z - q) * ep + n * (bs - bg) := by
  ring

/-- In the bond model, the removal energy of bare M exceeds the desorption energy of MXₙ by the energy of the q broken bonds plus n times the gas-minus-surface difference in M–X bond energy. -/
theorem bond_model_weakening_eq_broken_bonds_add_bond_gain (n z q ep bs bg : ℝ) (hn : 0 < n) (hz : 0 < z) (hq : 0 < q) (hep : 0 < ep) (hbs : 0 < bs)
    (hbg : 0 < bg) :
    z * ep - ((z - q) * ep + n * (bs - bg)) = q * ep + n * (bg - bs) := by
  ring

/-- The logarithm of the ratio of the modified to the bare rate constant has derivative w with respect to 1/(k_B T). -/
theorem deriv_log_rate_ratio_eq_weakening (bt w e0 : ℝ) (hbt : 0 < bt) (hw : 0 < w) (he0 : 0 < e0) :
    deriv (fun bt ↦ log (exp ((-(e0 - w)) * bt) / exp ((-e0) * bt))) bt = w := by
  have hder : HasDerivAt (fun bt ↦ log (exp ((-(e0 - w)) * bt) / exp ((-e0) * bt))) _ bt :=
    (((hasDerivAt_id' _).const_mul (-(e0 - w))).exp.fun_div ((hasDerivAt_id' _).const_mul (-e0)).exp (by positivity)).log (by positivity)
  rw [hder.deriv]
  field_simp
  ring

end ThermochemicalCycleForTheDesorptionOf
